import Mathlib

/-!
# Polarisation potential −1/r⁴ with a hard core: zero-energy solutions and scattering length

A point charge ee lies at distance r from a neutral atom with polarisability volume pol; eps is the vacuum permittivity. The atom responds linearly as a point dipole, giving the potential −ħ²b²/(2mr⁴), where m is the reduced mass and the length b satisfies b² = m·pol·ee²/(4π·eps·ħ²). Motion is nonrelativistic and spinless. The radial s-wave equation at zero energy has the solutions f = r·cos(b/r) and g = (r/b)·sin(b/r). With a hard core of radius rc, the scattering length is a = b·cot(b/rc). There are Ls ≥ 1 bound s states when b/((Ls+1)π) ≤ rc < b/(Ls·π); the theorem treats Ls as a positive real number. The variable x is the remaining phase b/rc − Ls·π, so a = b·cot x. All variables are positive. The theorems verify algebra and calculus steps within this model.
-/

open Real

namespace PolarisationPotentialRWithAHard

/-- In the field F = ee/(4π·eps·r²) of the charge, the energy p²/(8π·eps·pol) − p·F of the induced dipole p = 4π·eps·pol·F equals −pol·ee²/(8π·eps·r⁴). -/
theorem induced_dipole_energy_eq_inverse_fourth_power (r pol ee eps : ℝ) (hr : 0 < r) (hpol : 0 < pol) (hee : 0 < ee) (heps : 0 < eps) :
    (4 * π * eps * pol * (ee / (4 * π * eps * r ^ 2))) ^ 2 / (8 * π * eps * pol) - 4 * π * eps * pol * (ee / (4 * π * eps * r ^ 2)) * (ee / (4 * π * eps * r ^ 2)) = (-pol) * ee ^ 2 / (8 * π * eps * r ^ 4) := by
  field_simp
  ring

/-- The zero-energy solution f = r·cos(b/r) has the derivative cos(b/r) + (b/r)·sin(b/r) with respect to r. -/
theorem deriv_zero_energy_cos_solution (r b : ℝ) (hr : 0 < r) (hb : 0 < b) :
    deriv (fun r ↦ r * cos (b / r)) r = cos (b / r) + b / r * sin (b / r) := by
  have hder : HasDerivAt (fun r ↦ r * cos (b / r)) _ r :=
    (hasDerivAt_id' _).fun_mul ((hasDerivAt_const _ b).fun_div (hasDerivAt_id' _) (by positivity)).cos
  rw [hder.deriv]
  field_simp
  ring

/-- The zero-energy solution g = (r/b)·sin(b/r) has the derivative (sin(b/r) − (b/r)·cos(b/r))/b with respect to r. -/
theorem deriv_zero_energy_sin_solution (r b : ℝ) (hr : 0 < r) (hb : 0 < b) :
    deriv (fun r ↦ r * sin (b / r) / b) r = (sin (b / r) - b / r * cos (b / r)) / b := by
  have hder : HasDerivAt (fun r ↦ r * sin (b / r) / b) _ r :=
    ((hasDerivAt_id' _).fun_mul ((hasDerivAt_const _ b).fun_div (hasDerivAt_id' _) (by positivity)).sin).div_const b
  rw [hder.deriv]
  field_simp
  ring

/-- The window of core radii from b/((Ls+1)π) to b/(Ls·π) has the width b/(π·Ls·(Ls+1)). -/
theorem core_radius_window_width (b Ls : ℝ) (hb : 0 < b) (hLs : 0 < Ls) :
    b / (Ls * π) - b / ((Ls + 1) * π) = b / (π * Ls * (Ls + 1)) := by
  field_simp
  ring

/-- At fixed b and where sin(b/rc) ≠ 0, the scattering length a = b·cot(b/rc) has the derivative (b/rc)²·(1 + cot²(b/rc)) with respect to the core radius rc. -/
theorem deriv_scattering_length_wrt_core_radius (b rc : ℝ) (hb : 0 < b) (hrc : 0 < rc) (hne : sin (b / rc) ≠ 0) :
    deriv (fun rc ↦ b * cos (b / rc) / sin (b / rc)) rc = (b / rc) ^ 2 * (1 + (cos (b / rc) / sin (b / rc)) ^ 2) := by
  have hder : HasDerivAt (fun rc ↦ b * cos (b / rc) / sin (b / rc)) _ rc :=
    (((hasDerivAt_const _ b).fun_div (hasDerivAt_id' _) (by positivity)).cos.const_mul b).fun_div ((hasDerivAt_const _ b).fun_div (hasDerivAt_id' _) (by positivity)).sin hne
  rw [hder.deriv]
  field_simp
  ring

/-- At fixed b and where sin x ≠ 0, the scattering length a = b·cot x, as a function of the phase x, satisfies −da/dx = (a² + b²)/b. -/
theorem neg_deriv_scattering_length_wrt_phase (b x : ℝ) (hb : 0 < b) (hx : 0 < x) (hne : sin x ≠ 0) :
    -deriv (fun x ↦ b * cos x / sin x) x = ((b * cos x / sin x) ^ 2 + b ^ 2) / b := by
  have hder : HasDerivAt (fun x ↦ b * cos x / sin x) _ x :=
    ((hasDerivAt_id' _).cos.const_mul b).fun_div (hasDerivAt_id' _).sin hne
  rw [hder.deriv]
  field_simp
  ring

end PolarisationPotentialRWithAHard
